import Mathlib

/-!
# Reaction shrinkage and void fraction when two metals form a compound

Two metals react, mSym A + nSym B → compound (such as Ag₃Sn), the sole, stoichiometric product. The metals are mutually insoluble, no atoms enter or leave, and the molar volumes VA, VB, Vc (compound, per mole of formula units) are constant. Define pSym = mSym·VA/Vc and qSym = nSym·VB/Vc; eSym is the reacting matter's fractional volume change, negative for shrinkage.

In a planar, pore-free couple of fixed area and free height, a compound layer of thickness xh consumes thicknesses xa of A and xb of B, lowering the stack by xs. Readings of xa, xb, xh have independent errors of standard deviation sg.

In an initially pore-free joint of fixed outer dimensions, tA and tB are the initial thicknesses of A and B; voidSym is the void fraction after all B has reacted, given enough A.
-/

open Real

namespace ReactionShrinkageAndVoidFractionWhen

/-- The fractional volume change of the reaction equals 1/(pSym + qSym) − 1. -/
theorem volume_change_from_volume_ratios (mSym nSym VA VB Vc eSym pSym qSym : ℝ) (hmSym : 0 < mSym) (hnSym : 0 < nSym)
    (hVA : 0 < VA) (hVB : 0 < VB) (hVc : 0 < Vc)
    (eeSym : eSym = Vc / (mSym * VA + nSym * VB) - 1) (epSym : pSym = mSym * VA / Vc)
    (eqSym : qSym = nSym * VB / Vc) :
    eSym = 1 / (pSym + qSym) - 1 := by
  subst eqSym epSym eeSym
  field_simp

/-- For a compound layer of thickness xh and a loss of stack height s = (pSym + qSym − 1)·xh, the ratio −s/(xh + s) equals the fractional volume change of the reaction. -/
theorem volume_change_from_height_loss (mSym nSym VA VB Vc xh eSym pSym qSym : ℝ) (hmSym : 0 < mSym) (hnSym : 0 < nSym)
    (hVA : 0 < VA) (hVB : 0 < VB) (hVc : 0 < Vc) (hxh : 0 < xh)
    (hne : xh + (pSym + qSym - 1) * xh ≠ 0) (eeSym : eSym = Vc / (mSym * VA + nSym * VB) - 1)
    (epSym : pSym = mSym * VA / Vc) (eqSym : qSym = nSym * VB / Vc) :
    (-(pSym + qSym - 1)) * xh / (xh + (pSym + qSym - 1) * xh) = eSym := by
  subst eqSym epSym eeSym
  grind

/-- The void fraction, defined as the share of the joint filled by neither leftover A nor compound, equals −eSym times the reacted fraction of the initial volume, (pSym + qSym)·tB/(qSym·(tA + tB)). -/
theorem void_fraction_eq_shrinkage_times_reacted_fraction (mSym nSym VA VB Vc tA tB eSym pSym qSym voidSym : ℝ) (hmSym : 0 < mSym)
    (hnSym : 0 < nSym) (hVA : 0 < VA) (hVB : 0 < VB) (hVc : 0 < Vc) (htA : 0 < tA)
    (htB : 0 < tB) (eeSym : eSym = Vc / (mSym * VA + nSym * VB) - 1)
    (epSym : pSym = mSym * VA / Vc) (eqSym : qSym = nSym * VB / Vc)
    (evoidSym : voidSym = 1 - (tA - mSym * VA * tB / (nSym * VB) + Vc * tB / (nSym * VB)) / (tA + tB)) :
    voidSym = (-eSym) * (pSym + qSym) * tB / (qSym * (tA + tB)) := by
  subst evoidSym eqSym epSym eeSym
  field_simp
  ring

/-- After all B has reacted, the void fraction equals (pSym + qSym − 1)/qSym times B's initial share of the joint thickness, tB/(tA + tB). -/
theorem void_fraction_from_initial_thicknesses (mSym nSym VA VB Vc tA tB pSym qSym voidSym : ℝ) (hmSym : 0 < mSym) (hnSym : 0 < nSym)
    (hVA : 0 < VA) (hVB : 0 < VB) (hVc : 0 < Vc) (htA : 0 < tA) (htB : 0 < tB)
    (epSym : pSym = mSym * VA / Vc) (eqSym : qSym = nSym * VB / Vc)
    (evoidSym : voidSym = 1 - (tA - mSym * VA * tB / (nSym * VB) + Vc * tB / (nSym * VB)) / (tA + tB)) :
    voidSym = (pSym + qSym - 1) / qSym * tB / (tA + tB) := by
  subst evoidSym eqSym epSym
  field_simp
  ring

/-- At fixed height loss xs, the derivative of the volume change −xs/(xh + xs) with respect to the layer thickness xh is xs/(xh + xs)². -/
theorem volume_change_deriv_layer_thickness (xh xs : ℝ) (hxh : 0 < xh) (hxs : 0 < xs) :
    deriv (fun xh ↦ (-xs) / (xh + xs)) xh = xs / (xh + xs) ^ 2 := by
  have hder : HasDerivAt (fun xh ↦ (-xs) / (xh + xs)) _ xh :=
    (hasDerivAt_const _ (-xs)).fun_div ((hasDerivAt_id' _).add_const xs) (by positivity)
  rw [hder.deriv]
  ring

/-- At fixed layer thickness xh, the derivative of the volume change −xs/(xh + xs) with respect to the height loss xs is −xh/(xh + xs)². -/
theorem volume_change_deriv_height_loss (xh xs : ℝ) (hxh : 0 < xh) (hxs : 0 < xs) :
    deriv (fun xs ↦ (-xs) / (xh + xs)) xs = (-xh) / (xh + xs) ^ 2 := by
  have hder : HasDerivAt (fun xs ↦ (-xs) / (xh + xs)) _ xs :=
    (hasDerivAt_id' _).fun_neg.fun_div ((hasDerivAt_id' _).const_add xh) (by positivity)
  rw [hder.deriv]
  ring

/-- For the volume change estimated without the height reading, xh/(xa + xb) − 1, the first-order variance, taken as sg² times the sum of the squared partial derivatives with respect to xa, xb and xh, equals sg²·((xa + xb)² + 2·xh²)/(xa + xb)⁴. -/
theorem first_order_variance_without_height_reading (xh xa xb sg : ℝ) (hxh : 0 < xh) (hxa : 0 < xa) (hxb : 0 < xb) (hsg : 0 < sg) :
    sg ^ 2 * ((deriv (fun xa ↦ xh / (xa + xb) - 1) xa) ^ 2 + (deriv (fun xb ↦ xh / (xa + xb) - 1) xb) ^ 2 + (deriv (fun xh ↦ xh / (xa + xb) - 1) xh) ^ 2) = sg ^ 2 * ((xa + xb) ^ 2 + 2 * xh ^ 2) / (xa + xb) ^ 4 := by
  have hder1 : HasDerivAt (fun xa ↦ xh / (xa + xb) - 1) _ xa :=
    ((hasDerivAt_const _ xh).fun_div ((hasDerivAt_id' _).add_const xb) (by positivity)).sub_const 1
  have hder2 : HasDerivAt (fun xb ↦ xh / (xa + xb) - 1) _ xb :=
    ((hasDerivAt_const _ xh).fun_div ((hasDerivAt_id' _).const_add xa) (by positivity)).sub_const 1
  have hder3 : HasDerivAt (fun xh ↦ xh / (xa + xb) - 1) _ xh :=
    ((hasDerivAt_id' _).div_const (xa + xb)).sub_const 1
  rw [hder1.deriv, hder2.deriv, hder3.deriv]
  field_simp
  ring

end ReactionShrinkageAndVoidFractionWhen
